import Mathlib

/-!
# Ground energy and staggered moment of the Lieb–Mattis antiferromagnet

In the Lieb–Mattis antiferromagnet, N spins of size s form two equal sublattices with total spins S_A and S_B. The Hamiltonian is (2J/N)S_A·S_B − hM, with exchange J > 0, staggered field h and staggered moment M = S_A^z − S_B^z. Put ε = J/N, D = Ns+1 and λ = hD/ε. The ground energy, measured from its zero-field value, is εη, and ⟨M⟩/D = −dη/dλ. For large N at fixed λ, the system becomes a rigid rotor.

In the first two theorems x is λ. In the first, 1/3 and 4/15 are the rotor's squared matrix elements of M/D linking total spins 0↔1 and 1↔2. In the last theorem x is b = h/(Js), and √(x(x+2)) is the Bogoliubov mode energy about the Néel state, in units of Js. The perturbation formula, matrix elements and approximate energies are taken as given.
-/

open Real

namespace GroundEnergyAndStaggeredMomentOf

/-- With the squared matrix elements 1/3 and 4/15, the fourth-order perturbation expression for the rotor energy η equals −(λ²/6)(1 − 11λ²/180). -/
theorem weak_field_rotor_energy_to_fourth_order (x : ℝ) (hx : 0 < x) :
    (-x ^ 2) * (1 / 3) / 2 + x ^ 4 * ((1 / 3) ^ 2 / 8 - 1 / 3 * (4 / 15) / 24) = (-(x ^ 2 / 6)) * (1 - 11 * x ^ 2 / 180) := by
  ring

/-- For λ > 0, minus the λ-derivative of the large-λ energy expression −λ + √(2λ) − 1/2 equals 1 − 1/√(2λ), the corresponding expression for ⟨M⟩/D. -/
theorem staggered_moment_from_confined_rotor_energy (x : ℝ) (hx : 0 < x) :
    -deriv (fun x ↦ (-x) + √(2 * x) - 1 / 2) x = 1 - 1 / √(2 * x) := by
  have hder : HasDerivAt (fun x ↦ (-x) + √(2 * x) - 1 / 2) _ x :=
    ((hasDerivAt_id' _).fun_neg.fun_add (((hasDerivAt_id' _).const_mul 2).sqrt (by positivity))).sub_const (1 / 2)
  rw [hder.deriv]
  ring

/-- For b > 0, the derivative of the reduced mode energy √(b(b+2)) with respect to the reduced field b equals (1 + b)/√(b(b+2)). -/
theorem bogoliubov_mode_energy_field_derivative (x : ℝ) (hx : 0 < x) :
    deriv (fun x ↦ √(x * (x + 2))) x = (1 + x) / √(x * (x + 2)) := by
  have hder : HasDerivAt (fun x ↦ √(x * (x + 2))) _ x :=
    ((hasDerivAt_id' _).fun_mul ((hasDerivAt_id' _).add_const 2)).sqrt (by positivity)
  rw [hder.deriv]
  ring

end GroundEnergyAndStaggeredMomentOf
